import Mathlib

/-!
# Mean and variance of the dipole arrays p² – ps and p³ – p²s

Consider the electric-dipole lines between a lower configuration pᴺ and an upper configuration pᴺ⁻¹s, with a nonrelativistic Hamiltonian, frozen orbitals and no configuration mixing. In terms of Slater integrals, Fp = F²(p,p)/25 and Kp = G¹(p,s)/3. Line energies are measured from ε_s − ε_p + (N−1)[F⁰(p,s) − F⁰(p,p)], where ε denotes one-electron energies. mean2, var2 and mean3, var3 are the strength-weighted mean and variance of the line energies for N = 2 and N = 3.

The hypotheses supply the multiplet energies and relative strengths. For N = 2 the multiplets (lower–upper) are ³P–³P, ¹D–¹P, ¹S–¹P, with strengths 9, 5, 1. For N = 3 they are ⁴S–⁴P, ²D–²P, ²D–²D, ²P–²S, ²P–²P, ²P–²D, with strengths 4, 5, 5, 4/3, 3, 5/3. The p subshell has g = 6 spin-orbitals.
-/

open Real

namespace MeanAndVarianceOfTheDipole

/-- With the given multiplet energies and strengths, the mean line energy of p³ – p²s is N − 1 = 2 times that of p² – ps, each measured from its own reference energy. -/
theorem p3_array_mean_eq_twice_p2_array_mean (Fp Kp mean2 mean3 : ℝ) (hFp : 0 < Fp) (hKp : 0 < Kp)
    (emean2 : mean2 = (9 * (5 * Fp - Kp) + 5 * (Kp - Fp) + (Kp - 10 * Fp)) / 15)
    (emean3 : mean3 = (4 * (10 * Fp - 2 * Kp) + 5 * (Fp + Kp) + 5 * (7 * Fp - Kp) + 4 / 3 * (10 * Fp - Kp) + 3 * (Kp - 5 * Fp) + 5 / 3 * (Fp - Kp)) / 20) :
    mean3 = (3 - 1) * mean2 := by
  subst emean3 emean2
  ring

/-- With the given multiplet energies and strengths, the variance of the line energies of p³ – p²s is that of p² – ps times (N − 1)(g − N)/(g − 2) at N = 3 and g = 6, which is 3/2. -/
theorem p3_array_variance_eq_three_halves_p2_array_variance (Fp Kp mean2 var2 mean3 var3 : ℝ) (hFp : 0 < Fp) (hKp : 0 < Kp)
    (emean2 : mean2 = (9 * (5 * Fp - Kp) + 5 * (Kp - Fp) + (Kp - 10 * Fp)) / 15)
    (evar2 : var2 = (9 * (5 * Fp - Kp) ^ 2 + 5 * (Kp - Fp) ^ 2 + (Kp - 10 * Fp) ^ 2) / 15 - mean2 ^ 2)
    (emean3 : mean3 = (4 * (10 * Fp - 2 * Kp) + 5 * (Fp + Kp) + 5 * (7 * Fp - Kp) + 4 / 3 * (10 * Fp - Kp) + 3 * (Kp - 5 * Fp) + 5 / 3 * (Fp - Kp)) / 20)
    (evar3 : var3 = (4 * (10 * Fp - 2 * Kp) ^ 2 + 5 * (Fp + Kp) ^ 2 + 5 * (7 * Fp - Kp) ^ 2 + 4 / 3 * (10 * Fp - Kp) ^ 2 + 3 * (Kp - 5 * Fp) ^ 2 + 5 / 3 * (Fp - Kp) ^ 2) / 20 - mean3 ^ 2) :
    var3 = (3 - 1) * (6 - 3) / (6 - 2) * var2 := by
  subst evar3 emean3 evar2 emean2
  ring

end MeanAndVarianceOfTheDipole
